import Mathlib

/-!
# Two identities for trial densities of a two-electron ion

Two electrons share one orbital in a spin singlet around a point nucleus of charge Zg, as in Li⁺. Atomic units are used. Two trial densities are built from normalised exponentials β³e^(−βr)/(8π). The Coulomb repulsion between two such exponentials, with exponents β and γ, is taken as given:

J(β,γ) = βγ(β² + 3βγ + γ²)/(2(β + γ)³).

In model A the orbital is proportional to e^(−ur), so each electron's density has exponent 2u.

In model B the orbital is proportional to e^(−Zg·r) cosh(kr). Its square is a sum of three exponentials with exponents b1 = 2(Zg − k), b2 = 2Zg and b3 = 2(Zg + k), and coefficients in the ratio 1 : 2 : 1. The correspondingly weighted sum of the cubed exponents enters the leading correction to the q⁻⁴ tail of the form factor at large wave number q.
-/

open Real

namespace TwoIdentitiesForTrialDensitiesOf

/-- For a positive orbital exponent u, the expression J(2u, 2u) for the electron repulsion in model A equals 5u/8. -/
theorem repulsion_at_equal_exponents (u : ℝ) (hu : 0 < u) :
    2 * u * (2 * u) * ((2 * u) ^ 2 + 3 * (2 * u) * (2 * u) + (2 * u) ^ 2) / (2 * (2 * u + 2 * u) ^ 3) = 5 * u / 8 := by
  field_simp
  ring

/-- For positive Zg and k, the cubes of the three density exponents of model B, weighted by 1, 2 and 1, add up to 32·Zg³ + 48·Zg·k². -/
theorem weighted_sum_of_cubed_density_exponents (k Zg b1 b2 b3 : ℝ) (hk : 0 < k) (hZg : 0 < Zg) (eb1 : b1 = 2 * (Zg - k))
    (eb2 : b2 = 2 * Zg) (eb3 : b3 = 2 * (Zg + k)) :
    b1 ^ 3 + 2 * b2 ^ 3 + b3 ^ 3 = 32 * Zg ^ 3 + 48 * Zg * k ^ 2 := by
  subst eb3 eb2 eb1
  ring

end TwoIdentitiesForTrialDensitiesOf
